import Mathlib

/-!
# Shrinkage estimate of a linewidth offset from correlated lots

A product's linewidth offset is estimated from ns lots. Across the product family the offset is Gaussian with known mean and standard deviation ts. Each reading adds Gaussian noise, independent of the offset, with mean zero and standard deviation ss. Each lot inherits the fraction rs of the previous lot's noise, so rs is the neighbour correlation. The family mean counts as ks = ss²/ts² additional lots.

For independent lots the posterior variance is V₀ = ss²/(ns + ks). For correlated lots it is V = ss²/(nes + ks), with the effective number of lots nes = ns − 2(ns − 1)rs/(1 + rs), and the product's own data get the weight w = nes/(nes + ks). These formulas are premises; the theorems prove algebra and calculus steps, with ns a positive real number. Abbreviations are cs = 2(ns − 1)/(ns + ks) and Ds = 1 + (1 − cs)rs.
-/

open Real

namespace ShrinkageEstimateOfALinewidthOffset

/-- For independent lots, the reciprocal of the posterior precision 1/ts² + ns/ss² equals ts²·ss²/(ns·ts² + ss²). -/
theorem inverse_precision_of_independent_lots (ns ts ss : ℝ) (hns : 0 < ns) (hts : 0 < ts) (hss : 0 < ss) :
    1 / (1 / ts ^ 2 + ns / ss ^ 2) = ts ^ 2 * ss ^ 2 / (ns * ts ^ 2 + ss ^ 2) := by
  field_simp
  ring

/-- The noise variance ss² divided by the number of lots plus ss²/ts² additional lots equals ts²·ss²/(ns·ts² + ss²). -/
theorem independent_variance_with_family_mean_as_extra_lots (ns ts ss : ℝ) (hns : 0 < ns) (hts : 0 < ts) (hss : 0 < ss) :
    ss ^ 2 / (ns + ss ^ 2 / ts ^ 2) = ts ^ 2 * ss ^ 2 / (ns * ts ^ 2 + ss ^ 2) := by
  field_simp

/-- For positive correlation rs ≠ 1, the precision contributions in units of 1/ss², namely 1 from the first lot and (1 − rs)²/(1 − rs²) from each of the ns − 1 later lots, add up to the effective number of lots nes. -/
theorem precision_contributions_sum_to_effective_lot_number (ns rs nes : ℝ) (hns : 0 < ns) (hrs : 0 < rs) (hne : 1 - rs ^ 2 ≠ 0)
    (enes : nes = ns - 2 * (ns - 1) * rs / (1 + rs)) :
    1 + (ns - 1) * (1 - rs) ^ 2 / (1 - rs ^ 2) = nes := by
  subst enes
  field_simp
  ring

/-- For positive correlation, the effective number of lots plus the additional lots, nes + ks, equals ns + ks times the factor Ds/(1 + rs). -/
theorem effective_plus_extra_lots_factorization (ks ns rs cs Ds nes : ℝ) (hks : 0 < ks) (hns : 0 < ns) (hrs : 0 < rs)
    (ecs : cs = 2 * (ns - 1) / (ns + ks)) (eDs : Ds = 1 + (1 - cs) * rs)
    (enes : nes = ns - 2 * (ns - 1) * rs / (1 + rs)) :
    nes + ks = (ns + ks) * Ds / (1 + rs) := by
  subst enes eDs ecs
  field_simp
  ring

/-- The derivative of the variance ratio V/V₀ = (ns + ks)/(nes + ks) with respect to the correlation rs, at rs = 0, is 2(ns − 1)/(ns + ks). -/
theorem variance_ratio_slope_at_zero_correlation (ks ns : ℝ) (hks : 0 < ks) (hns : 0 < ns)
    (hne : ns - 2 * (ns - 1) * 0 / (1 + 0) + ks ≠ 0) :
    deriv (fun rs ↦ (ns + ks) / (ns - 2 * (ns - 1) * rs / (1 + rs) + ks)) 0 = 2 * (ns - 1) / (ns + ks) := by
  have hder : HasDerivAt (fun rs ↦ (ns + ks) / (ns - 2 * (ns - 1) * rs / (1 + rs) + ks)) _ 0 :=
    (hasDerivAt_const _ (ns + ks)).fun_div (((((hasDerivAt_id' _).const_mul (2 * (ns - 1))).fun_div ((hasDerivAt_id' _).const_add 1) (by positivity)).const_sub ns).add_const ks) (by positivity)
  rw [hder.deriv]
  grind

/-- The derivative of the weight w = nes/(nes + ks) of the product's own data with respect to the correlation rs, at rs = 0, is −2·ks·(ns − 1)/(ns + ks)². -/
theorem data_weight_slope_at_zero_correlation (ks ns : ℝ) (hks : 0 < ks) (hns : 0 < ns)
    (hne : ns - 2 * (ns - 1) * 0 / (1 + 0) + ks ≠ 0) :
    deriv (fun rs ↦ (ns - 2 * (ns - 1) * rs / (1 + rs)) / (ns - 2 * (ns - 1) * rs / (1 + rs) + ks)) 0 = (-2) * ks * (ns - 1) / (ns + ks) ^ 2 := by
  have hder : HasDerivAt (fun rs ↦ (ns - 2 * (ns - 1) * rs / (1 + rs)) / (ns - 2 * (ns - 1) * rs / (1 + rs) + ks)) _ 0 :=
    ((((hasDerivAt_id' _).const_mul (2 * (ns - 1))).fun_div ((hasDerivAt_id' _).const_add 1) (by positivity)).const_sub ns).fun_div (((((hasDerivAt_id' _).const_mul (2 * (ns - 1))).fun_div ((hasDerivAt_id' _).const_add 1) (by positivity)).const_sub ns).add_const ks) (by positivity)
  rw [hder.deriv]
  ring

end ShrinkageEstimateOfALinewidthOffset
